import Mathlib

/-!
# Titanium isopropoxide on random hydroxyls: sensitivity to unreached hydroxyls and to hydroxyl density

Titanium isopropoxide binds irreversibly to immobile, Poisson-distributed hydroxyls of density y on a plane. Each bound molecule consumes one hydroxyl, and r is the least allowed distance between bound centres.

The fraction of counted hydroxyls left unreacted is v. If a random fraction z never meets a precursor, the unreacted fraction among the others is (v−z)/(1−z).

With x = πr²y, the saturated density of centres is bounded above by nmodel = f₊(x)/(πr²), where f₊(x) = (1−1/ms)x + [1−exp(−ms·x)]/ms². This bound is taken as given. In the model ms = 1+3√3/(4π); here ms may be any positive number. The logarithmic slope of this upper curve is etamodel = x·f₊′(x)/f₊(x), where the prime denotes the derivative with respect to x.
-/

open Real

namespace TitaniumIsopropoxideOnRandomHydroxylsSensitivity

/-- For v > 0, the derivative of the corrected unreacted fraction (v − z)/(1 − z) with respect to the unreached fraction z, taken at z = 0, is −(1 − v). -/
theorem corrected_unreacted_fraction_slope_at_zero_unreached_fraction (v : ℝ) (hv : 0 < v) :
    deriv (fun z ↦ (v - z) / (1 - z)) 0 = -(1 - v) := by
  have hder : HasDerivAt (fun z ↦ (v - z) / (1 - z)) _ 0 :=
    ((hasDerivAt_id' _).const_sub v).fun_div ((hasDerivAt_id' _).const_sub 1) (by positivity)
  rw [hder.deriv]
  ring

/-- For positive y, r and ms and nonzero nmodel, the upper-curve density satisfies y·(∂nmodel/∂y)/nmodel = etamodel at fixed r and ms. That is, the derivative of ln nmodel with respect to ln y equals x·f₊′(x)/f₊(x) at x = πr²y. -/
theorem upper_curve_log_log_slope_in_hydroxyl_density_eq_etamodel (y r ms etamodel nmodel : ℝ) (hy : 0 < y) (hr : 0 < r) (hms : 0 < ms)
    (hne : (1 - 1 / ms) * (π * r ^ 2 * y) + (1 - exp ((-ms) * (π * r ^ 2 * y))) / ms ^ 2 ≠ 0)
    (hne1 : nmodel ≠ 0)
    (eetamodel : etamodel = π * r ^ 2 * y * deriv (fun x ↦ (1 - 1 / ms) * x + (1 - exp ((-ms) * x)) / ms ^ 2) (π * r ^ 2 * y) / ((1 - 1 / ms) * (π * r ^ 2 * y) + (1 - exp ((-ms) * (π * r ^ 2 * y))) / ms ^ 2))
    (enmodel : nmodel = ((1 - 1 / ms) * (π * r ^ 2 * y) + (1 - exp ((-ms) * (π * r ^ 2 * y))) / ms ^ 2) / (π * r ^ 2)) :
    y * deriv (fun y ↦ ((1 - 1 / ms) * (π * r ^ 2 * y) + (1 - exp ((-ms) * (π * r ^ 2 * y))) / ms ^ 2) / (π * r ^ 2)) y / nmodel = etamodel := by
  subst enmodel eetamodel
  have hder1 : HasDerivAt (fun y ↦ ((1 - 1 / ms) * (π * r ^ 2 * y) + (1 - exp ((-ms) * (π * r ^ 2 * y))) / ms ^ 2) / (π * r ^ 2)) _ y :=
    ((((hasDerivAt_id' _).const_mul (π * r ^ 2)).const_mul (1 - 1 / ms)).fun_add (((((hasDerivAt_id' _).const_mul (π * r ^ 2)).const_mul (-ms)).exp.const_sub 1).div_const (ms ^ 2))).div_const (π * r ^ 2)
  have hder2 : HasDerivAt (fun x ↦ (1 - 1 / ms) * x + (1 - exp ((-ms) * x)) / ms ^ 2) _ (π * r ^ 2 * y) :=
    ((hasDerivAt_id' _).const_mul (1 - 1 / ms)).fun_add ((((hasDerivAt_id' _).const_mul (-ms)).exp.const_sub 1).div_const (ms ^ 2))
  rw [hder1.deriv, hder2.deriv]
  field_simp

end TitaniumIsopropoxideOnRandomHydroxylsSensitivity
